import Mathlib

/-!
# Shared thermal resistance of many small heat sources on a half-space

Many equal small discs, spread evenly over a large disc of radius al, send equal heat flows into a half-space of uniform thermal conductivity kc. No heat passes through the surface outside the small discs, and their radii are small compared with the distances between them. The thermal resistance is the mean temperature rise of the small discs divided by their total heat flow. Its shared term comes from the far fields of the other discs and equals the mean inverse distance between two points of the large disc, divided by 2π·kc. This mean inverse distance is taken as 16/(3π·al). The Holm term 1/(4·kc·al) is the resistance of a single isothermal disc of radius al. Both kc and al are positive.
-/

open Real

namespace SharedThermalResistanceOfManySmall

/-- Dividing the mean inverse distance 16/(3π·al) by 2π·kc gives the shared resistance 8/(3π²·kc·al). -/
theorem shared_resistance_from_mean_inverse_distance (kc al : ℝ) (hkc : 0 < kc) (hal : 0 < al) :
    16 / (3 * π * al) / (2 * π * kc) = 8 / (3 * π ^ 2 * kc * al) := by
  ring

/-- The ratio of the shared resistance 8/(3π²·kc·al) to the Holm term 1/(4·kc·al) is 32/(3π²). -/
theorem shared_resistance_div_holm_term (kc al : ℝ) (hkc : 0 < kc) (hal : 0 < al) :
    8 / (3 * π ^ 2 * kc * al) / (1 / (4 * kc * al)) = 32 / (3 * π ^ 2) := by
  field_simp
  ring

end SharedThermalResistanceOfManySmall
